import Mathlib

/-!
# Spin-dependent interaction and collision balance in a Fermi liquid

Quasiparticles of an isotropic Fermi liquid carry spin σ = +1 or −1. Their interaction function is fs + σσ′·fa, with fs and fa taken positive. The symbol s is a positive real number in the place of σ; its physical value is s = 1, the spin direction σ = +1.

In a binary collision 1 + 2 → 3 + 4, states 1 and 3 have spin +1, and states 2 and 4 have spin −1. e1, e2 and e3 are the local energies of states 1 to 3, measured from the mean chemical potential μ and divided by k_BT, all taken positive. Energy conservation gives state 4 the value e1 + e2 − e3. The chemical potentials of the two spins are μ + δμ and μ − δμ, and dm = δμ/(k_BT) > 0. u1 to u4 are the Fermi occupations of the four states.
-/

open Real

namespace SpinDependentInteractionAndCollisionBalance

/-- The interaction function for a partner of spin +1 minus that for a partner of spin −1 equals 2·s·fa. The spin-independent part fs cancels. -/
theorem interaction_difference_between_partner_spins (s fs fa : ℝ) (hs : 0 < s) (hfs : 0 < fs) (hfa : 0 < fa) :
    fs + s * fa - (fs - s * fa) = 2 * s * fa := by
  ring

/-- For Fermi occupations with chemical potentials shifted oppositely for the two spins, the occupation factors of the collision 1 + 2 → 3 + 4 and of its reverse are equal. -/
theorem collision_balance_with_spin_split_chemical_potentials (e1 e2 e3 dm u1 u2 u3 u4 : ℝ) (he1 : 0 < e1) (he2 : 0 < e2) (he3 : 0 < e3) (hdm : 0 < dm)
    (eu1 : u1 = 1 / (exp (e1 - dm) + 1)) (eu2 : u2 = 1 / (exp (e2 + dm) + 1))
    (eu3 : u3 = 1 / (exp (e3 - dm) + 1)) (eu4 : u4 = 1 / (exp (e1 + e2 - e3 + dm) + 1)) :
    u3 * u4 * (1 - u1) * (1 - u2) = u1 * u2 * (1 - u3) * (1 - u4) := by
  subst eu4 eu3 eu2 eu1
  simp only [Real.exp_add, Real.exp_sub, Real.exp_neg]
  field_simp
  ring

end SpinDependentInteractionAndCollisionBalance
